import Mathlib

/-!
# Velocity profile in a horizontal gas channel with an axial temperature gradient

A gas is pumped through a horizontal channel between two flat walls, and its temperature has a constant gradient A along the net flow. The flow is steady, laminar, two-dimensional and developed, with no slip at the walls, and obeys the Boussinesq equations with constant properties. The axial velocity at height y above the midplane is then u(y) = 6·vv·(1/4 − y²/hh²) + (GG/6)·(y³ − hh²·y/4).

Here hh is the full distance between the walls, vv is the mean axial velocity over the height, and GG = gβA/ν is the third derivative of u with respect to y, with g the magnitude of gravity, β the thermal expansion coefficient and ν the kinematic viscosity. The dimensionless height is eta = 2y/hh, which is −1 at the lower wall and 1 at the upper wall.
-/

open Real

namespace VelocityProfileInAHorizontalGas

/-- The velocity profile vanishes at the upper wall, y = hh/2. -/
theorem velocity_zero_at_upper_wall (GG hh vv : ℝ) (hhh : 0 < hh) (hvv : 0 < vv) :
    6 * vv * (1 / 4 - (hh / 2) ^ 2 / hh ^ 2) + GG / 6 * ((hh / 2) ^ 3 - hh ^ 2 * (hh / 2) / 4) = 0 := by
  field_simp
  ring

/-- The velocity profile vanishes at the lower wall, y = −hh/2. -/
theorem velocity_zero_at_lower_wall (GG hh vv : ℝ) (hhh : 0 < hh) (hvv : 0 < vv) :
    6 * vv * (1 / 4 - ((-hh) / 2) ^ 2 / hh ^ 2) + GG / 6 * (((-hh) / 2) ^ 3 - hh ^ 2 * ((-hh) / 2) / 4) = 0 := by
  field_simp
  ring

/-- In terms of the dimensionless height eta, the velocity profile equals the pumped flow without an axial temperature gradient, (3/2)·vv·(1 − eta²), times the factor 1 − GG·hh³·eta/(72·vv). -/
theorem velocity_profile_factored (eta GG hh vv : ℝ) (hhh : 0 < hh) (hvv : 0 < vv) :
    6 * vv * (1 / 4 - (hh * eta / 2) ^ 2 / hh ^ 2) + GG / 6 * ((hh * eta / 2) ^ 3 - hh ^ 2 * (hh * eta / 2) / 4) = 3 / 2 * vv * (1 - eta ^ 2) * (1 - GG * hh ^ 3 * eta / (72 * vv)) := by
  field_simp
  ring

end VelocityProfileInAHorizontalGas
